import Mathlib

/-!
# Algebraic steps in the 1/R expansion of the two-centre Coulomb problem

An electron is bound to a point charge za = Z₁ and perturbed by a charge zb = Z₂ fixed at large distance rr = R (atomic units). Scaled lengths are multiplied by Z₁ and scaled energies divided by Z₁², leaving the parameters q = Z₂/Z₁ and D = Z₁R.

The unperturbed states separate into normalised Laguerre functions w(s) of scaled parabolic coordinates s; k is the Laguerre degree and l = |m| the modulus of the magnetic quantum number. With b = k+(l+1)/2, their recurrence relation gives ∫s²w²ds = 4b²+(k+1)(k+1+l)+k(k+l).

The ground state ψ₀ has the first-order correction qΣfⱼPⱼψ₀/Dʲ⁺¹, with Legendre polynomials Pⱼ, j ≥ 1. Here f1 and f2 are the dipole and quadrupole radial factors, and r is the scaled distance from the first charge. The third-order energy at order D⁻⁷ involves the ground-state average of r²·f1²+2r·f1·f2.
-/

open Real

namespace AlgebraicStepsInTheRExpansion

/-- For k > 0 and l > 0, with b = k + (l+1)/2, the expression 4b² + (k+1)(k+1+l) + k(k+l) for the second moment of a Laguerre function equals 6b² + (1 − l²)/2. -/
theorem laguerre_second_moment_expression_simplifies (l k : ℝ) (hl : 0 < l) (hk : 0 < k) :
    4 * (k + (l + 1) / 2) ^ 2 + (k + 1) * (k + 1 + l) + k * (k + l) = 6 * (k + (l + 1) / 2) ^ 2 + (1 - l ^ 2) / 2 := by
  ring

/-- For positive Z₁, Z₂ and R, the factor q/D² of the scaled energy, multiplied by the energy scale Z₁², equals Z₂/(Z₁R²). -/
theorem inverse_square_energy_factor_in_unscaled_units (za zb rr : ℝ) (hza : 0 < za) (hzb : 0 < zb) (hrr : 0 < rr) :
    za ^ 2 * (zb / za) / (za * rr) ^ 2 = zb / (za * rr ^ 2) := by
  field_simp

/-- With the dipole factor f1 = r²/2 + r and the quadrupole factor f2 = r³/3 + r²/2, the radial function r²·f1² + 2r·f1·f2 of the third-order energy equals 7r⁶/12 + 13r⁵/6 + 2r⁴ for r > 0. -/
theorem third_order_radial_function_as_polynomial (r f1 f2 : ℝ) (hr : 0 < r) (ef1 : f1 = r ^ 2 / 2 + r) (ef2 : f2 = r ^ 3 / 3 + r ^ 2 / 2) :
    r ^ 2 * f1 ^ 2 + 2 * r * f1 * f2 = 7 * r ^ 6 / 12 + 13 * r ^ 5 / 6 + 2 * r ^ 4 := by
  subst ef2 ef1
  ring

end AlgebraicStepsInTheRExpansion
